import Mathlib

/-!
# Growth rates of composition waves and lamellar bending in a diblock copolymer

The composition ψ of a symmetric diblock copolymer, measured from its mean, obeys the Ohta-Kawasaki equation ∂ψ/∂t = ∇²(−a ψ + u ψ³ − kap ∇²ψ) − B ψ, with positive coefficients and the mobility absorbed into the unit of time. A weak composition wave of wave number q grows at the rate sig = a q² − kap q⁴ − B.

The wave number of the fastest-growing wave is q0. Stretched lamellae have the smaller wave number q0 − b, with b > 0. Close to the ordering point and for small b, a weak phase modulation of wave number K along the lamellae bends them and grows, to leading order, at the rate kap K² (4 q0 b − K²).
-/

open Real

namespace GrowthRatesOfCompositionWavesAnd

/-- The growth rate sig of a weak composition wave equals a²/(4 kap) − B minus kap times the square of q² − a/(2 kap). -/
theorem growth_rate_complete_square (a kap B q sig : ℝ) (ha : 0 < a) (hkap : 0 < kap) (hB : 0 < B) (hq : 0 < q)
    (esig : sig = a * q ^ 2 - kap * q ^ 4 - B) :
    sig = a ^ 2 / (4 * kap) - B - kap * (q ^ 2 - a / (2 * kap)) ^ 2 := by
  subst esig
  field_simp
  ring

/-- For a bending modulation of wave number K = √(2 q0 b), the growth rate kap K² (4 q0 b − K²) equals 4 kap q0² b². -/
theorem bending_growth_rate_at_sqrt_two_q0_b (kap b q0 : ℝ) (hkap : 0 < kap) (hb : 0 < b) (hq0 : 0 < q0) :
    kap * (√(2 * q0 * b)) ^ 2 * (4 * q0 * b - (√(2 * q0 * b)) ^ 2) = 4 * kap * q0 ^ 2 * b ^ 2 := by
  rw [Real.sq_sqrt (by positivity)]
  ring

end GrowthRatesOfCompositionWavesAnd
